import Mathlib

/-!
# Index error of paraxial beam propagation

A lossless waveguide, uniform along its axis, carries guided modes of the scalar wave equation. Propagated without discretisation error by the paraxial equation, whose index term is the local index squared minus n0², a mode of effective index n acquires the phase of a mode with index (n² + n0²)/(2·n0), here called the paraxial index. The constant n0 is the reference index.

For a first run with reference index n0, m1 is the paraxial index and e1 = m1 − n its error. The effective indices of two modes of one guide are na and nbb. For the group index, l is the vacuum wavelength and the effective index is modelled as fn = A + B·l² with positive constants A and B; fb is the paraxial index belonging to fn, and fg = fn − l·dfn/dl is the group index.
-/

open Real

namespace IndexErrorOfParaxialBeamPropagation

/-- The paraxial index minus the effective index n equals (n − n0)²/(2·n0). -/
theorem paraxial_index_error (n n0 : ℝ) (hn : 0 < n) (hn0 : 0 < n0) :
    (n ^ 2 + n0 ^ 2) / (2 * n0) - n = (n - n0) ^ 2 / (2 * n0) := by
  field_simp
  ring

/-- If the paraxial index m1 of the first run is the reference index of a second run, the paraxial index of the second run exceeds n by e1²/(2·(n + e1)). -/
theorem paraxial_index_error_of_second_run (n n0 e1 m1 : ℝ) (hn : 0 < n) (hn0 : 0 < n0) (hne : 2 * (n + e1) ≠ 0)
    (ee1 : e1 = (n - n0) ^ 2 / (2 * n0)) (em1 : m1 = (n ^ 2 + n0 ^ 2) / (2 * n0)) :
    (m1 + n ^ 2 / m1) / 2 - n = e1 ^ 2 / (2 * (n + e1)) := by
  subst em1 ee1
  field_simp
  ring

/-- For two modes propagated with the same reference index, the difference of the paraxial indices is the difference na − nbb of the effective indices times (na + nbb)/(2·n0). -/
theorem paraxial_index_difference_of_two_modes (n0 na nbb : ℝ) (hn0 : 0 < n0) (hna : 0 < na) (hnbb : 0 < nbb) :
    (na ^ 2 + n0 ^ 2) / (2 * n0) - (nbb ^ 2 + n0 ^ 2) / (2 * n0) = (na + nbb) * (na - nbb) / (2 * n0) := by
  ring

/-- At fixed reference index, the derivative of the paraxial index with respect to the effective index n is n/n0. -/
theorem deriv_paraxial_index_wrt_effective_index (n n0 : ℝ) (hn : 0 < n) (hn0 : 0 < n0) :
    deriv (fun n ↦ (n ^ 2 + n0 ^ 2) / (2 * n0)) n = n / n0 := by
  have hder : HasDerivAt (fun n ↦ (n ^ 2 + n0 ^ 2) / (2 * n0)) _ n :=
    (((hasDerivAt_id' _).fun_pow 2).add_const (n0 ^ 2)).div_const (2 * n0)
  rw [hder.deriv]
  ring

/-- At fixed effective index, the derivative of the paraxial index with respect to the reference index n0 is (1 − n²/n0²)/2. -/
theorem deriv_paraxial_index_wrt_reference_index (n n0 : ℝ) (hn : 0 < n) (hn0 : 0 < n0) :
    deriv (fun n0 ↦ (n ^ 2 + n0 ^ 2) / (2 * n0)) n0 = (1 - n ^ 2 / n0 ^ 2) / 2 := by
  have hder : HasDerivAt (fun n0 ↦ (n ^ 2 + n0 ^ 2) / (2 * n0)) _ n0 :=
    (((hasDerivAt_id' _).fun_pow 2).const_add (n ^ 2)).fun_div ((hasDerivAt_id' _).const_mul 2) (by positivity)
  rw [hder.deriv]
  field_simp
  ring

/-- For the effective index A + B·l² and a reference index independent of wavelength, the group index computed from the paraxial index minus the group index fg equals (fn − n0)/n0 · (fg − (fn + n0)/2). -/
theorem paraxial_group_index_error_for_quadratic_dispersion (n0 A B l fn fb fg : ℝ) (hn0 : 0 < n0) (hA : 0 < A) (hB : 0 < B) (hl : 0 < l)
    (efn : fn = A + B * l ^ 2) (efb : fb = (fn ^ 2 + n0 ^ 2) / (2 * n0))
    (efg : fg = fn - l * deriv (fun l ↦ A + B * l ^ 2) l) :
    fb - l * deriv (fun l ↦ ((A + B * l ^ 2) ^ 2 + n0 ^ 2) / (2 * n0)) l - fg = (fn - n0) / n0 * (fg - (fn + n0) / 2) := by
  subst efg efb efn
  have hder1 : HasDerivAt (fun l ↦ ((A + B * l ^ 2) ^ 2 + n0 ^ 2) / (2 * n0)) _ l :=
    ((((((hasDerivAt_id' _).fun_pow 2).const_mul B).const_add A).fun_pow 2).add_const (n0 ^ 2)).div_const (2 * n0)
  have hder2 : HasDerivAt (fun l ↦ A + B * l ^ 2) _ l :=
    (((hasDerivAt_id' _).fun_pow 2).const_mul B).const_add A
  rw [hder1.deriv, hder2.deriv]
  field_simp
  ring

end IndexErrorOfParaxialBeamPropagation
